import Mathlib

/-!
# Quadratic voltage coefficients of capacitors, alone and in series

Two capacitors with different dielectrics are connected in series, and the node between them carries no net charge. The charge of each is a single-valued function of its own voltage.

In the first theorem, each differential capacitance dQ/dV is its zero-voltage value times 1 + (coefficient)·(own voltage)². k1 is this coefficient for capacitor 1. t is the ratio of the zero-voltage capacitances, capacitor 1 to capacitor 2, at which the quadratic coefficient of the pair with respect to the total voltage vanishes. The actual ratio is t(1 + w), so w is its relative error. The coefficient of capacitor 2 is expressed as −k1/t³.

In the second theorem, x is the voltage across a single capacitor and K1 its zero-voltage capacitance. Here k1 is the quadratic coefficient of the static capacitance, charge/x = K1(1 + k1x²).
-/

open Real

namespace QuadraticVoltageCoefficientsOfCapacitorsAlone

/-- At the cancelling capacitance ratio, the derivative of the pair's quadratic voltage coefficient with respect to the relative ratio error w is −3·k1/(1 + t)³. -/
theorem deriv_pair_quadratic_coeff_at_cancelling_ratio (t k1 : ℝ) (ht : 0 < t) (hne : (1 + t * (1 + 0)) ^ 3 ≠ 0) :
    deriv (fun w ↦ (k1 - k1 * (1 + w) ^ 3) / (1 + t * (1 + w)) ^ 3) 0 = (-3) * k1 / (1 + t) ^ 3 := by
  have hder : HasDerivAt (fun w ↦ (k1 - k1 * (1 + w) ^ 3) / (1 + t * (1 + w)) ^ 3) _ 0 :=
    (((((hasDerivAt_id' _).const_add 1).fun_pow 3).const_mul k1).const_sub k1).fun_div (((((hasDerivAt_id' _).const_add 1).const_mul t).const_add 1).fun_pow 3) (by positivity)
  rw [hder.deriv]
  field_simp
  ring

/-- A capacitor with static capacitance K1(1 + k1x²) has the differential capacitance K1(1 + 3·k1x²) at a positive voltage x. -/
theorem differential_capacitance_of_quadratic_static_capacitance (x K1 k1 : ℝ) (hx : 0 < x) (hK1 : 0 < K1) :
    deriv (fun x ↦ K1 * x * (1 + k1 * x ^ 2)) x = K1 * (1 + 3 * k1 * x ^ 2) := by
  have hder : HasDerivAt (fun x ↦ K1 * x * (1 + k1 * x ^ 2)) _ x :=
    ((hasDerivAt_id' _).const_mul K1).fun_mul ((((hasDerivAt_id' _).fun_pow 2).const_mul k1).const_add 1)
  rw [hder.deriv]
  ring

end QuadraticVoltageCoefficientsOfCapacitorsAlone
